import Mathlib

/-!
# Cavity contact density in revised scaled particle theory

In a classical liquid (number density ρ, pressure P, temperature T, surface tension γ), ρG is the density of molecular centres at the surface of an empty sphere of radius R. The work W of opening it obeys dW/dR = 4πR²ρkT·G, with k Boltzmann's constant. Centres stay at least 2·aa apart; y = R/aa, x = aa/R, et = 4πρ·aa³/3.

For R ≤ aa, G = 1/(1−et·y³), with value Gs and slope ss = dG/dy at y = 1. For R ≥ aa, the model takes G to be Gpow = ps+As·x+Bs·x²+Cs·x⁴, where ps = P/(ρkT) and As = 2γ/(ρkT·aa). The matched coefficients Bs = 2·Gs+ss/2−2·ps−3·As/2 and Cs = As/2+ps−Gs−ss/2 come from continuity of value and slope at R = aa and are taken as given. The curvature length is δ = −Bs·aa/(2·As). The weights w1, w2, w3, w4 multiply ps, As, Gs, ss in Gpow.
-/

open Real

namespace CavityContactDensityInRevisedScaled

/-- The small-cavity form G = 1/(1 − et·y³) has slope dG/dy = 3·et/(1 − et)² at y = 1, that is, at R = aa. -/
theorem small_cavity_contact_slope (et : ℝ) (het : 0 < et) (hne : 1 - et * 1 ^ 3 ≠ 0) (hne1 : (1 - et) ^ 2 ≠ 0) :
    deriv (fun y ↦ 1 / (1 - et * y ^ 3)) 1 = 3 * et / (1 - et) ^ 2 := by
  have hder : HasDerivAt (fun y ↦ 1 / (1 - et * y ^ 3)) _ 1 :=
    (hasDerivAt_const _ 1).fun_div ((((hasDerivAt_id' _).fun_pow 3).const_mul et).const_sub 1) (by positivity)
  rw [hder.deriv]
  ring

/-- With the matched coefficients Bs and Cs, the large-cavity polynomial takes the value Gs at x = 1, that is, at R = aa. -/
theorem matched_polynomial_takes_small_cavity_value (ps As Gs ss : ℝ) (hps : 0 < ps) (hAs : 0 < As) (hGs : 0 < Gs) (hss : 0 < ss) :
    ps + As * 1 + (2 * Gs + ss / 2 - 2 * ps - 3 * As / 2) * 1 ^ 2 + (As / 2 + ps - Gs - ss / 2) * 1 ^ 4 = Gs := by
  ring

/-- With the matched coefficient Bs, the curvature length −Bs·aa/(2·As) equals 3·aa/4 − aa·(4·Gs + ss − 4·ps)/(4·As). -/
theorem curvature_length_from_matched_coefficient (aa ps As Gs ss Bs : ℝ) (haa : 0 < aa) (hps : 0 < ps) (hAs : 0 < As) (hGs : 0 < Gs)
    (hss : 0 < ss) (eBs : Bs = 2 * Gs + ss / 2 - 2 * ps - 3 * As / 2) :
    (-Bs) * aa / (2 * As) = 3 * aa / 4 - aa * (4 * Gs + ss - 4 * ps) / (4 * As) := by
  subst eBs
  field_simp
  ring

/-- With the matched coefficients, Gpow equals ps·w1 + As·w2 + Gs·w3 + ss·w4, where w1 = (1 − x²)², w2 = x(1 − x)²(2 + x)/2, w3 = x²(2 − x²) and w4 = x²(1 − x²)/2. -/
theorem matched_polynomial_as_weighted_sum (x ps As Gs ss Bs Cs Gpow w1 w2 w3 w4 : ℝ) (hx : 0 < x) (hps : 0 < ps) (hAs : 0 < As)
    (hGs : 0 < Gs) (hss : 0 < ss) (eBs : Bs = 2 * Gs + ss / 2 - 2 * ps - 3 * As / 2)
    (eCs : Cs = As / 2 + ps - Gs - ss / 2)
    (eGpow : Gpow = ps + As * x + Bs * x ^ 2 + Cs * x ^ 4) (ew1 : w1 = (1 - x ^ 2) ^ 2)
    (ew2 : w2 = x * (1 - x) ^ 2 * (2 + x) / 2) (ew3 : w3 = x ^ 2 * (2 - x ^ 2))
    (ew4 : w4 = x ^ 2 * (1 - x ^ 2) / 2) :
    Gpow = ps * w1 + As * w2 + Gs * w3 + ss * w4 := by
  subst ew4 ew3 ew2 ew1 eGpow eCs eBs
  ring

/-- For y > 0, the derivative of (y − 1)³/(2y) with respect to y is y² times the surface-tension weight w2 at x = 1/y. -/
theorem antiderivative_for_surface_tension_term_of_work (y : ℝ) (hy : 0 < y) :
    deriv (fun y ↦ (y - 1) ^ 3 / (2 * y)) y = 1 / y * (1 - 1 / y) ^ 2 * (2 + 1 / y) / 2 * y ^ 2 := by
  have hder : HasDerivAt (fun y ↦ (y - 1) ^ 3 / (2 * y)) _ y :=
    (((hasDerivAt_id' _).sub_const 1).fun_pow 3).fun_div ((hasDerivAt_id' _).const_mul 2) (by positivity)
  rw [hder.deriv]
  field_simp
  ring

/-- For y > 0, the derivative of (y − 1)²/(2y) with respect to y is y² times the weight w4 of the slope ss, taken at x = 1/y. -/
theorem antiderivative_for_contact_slope_term_of_work (y : ℝ) (hy : 0 < y) :
    deriv (fun y ↦ (y - 1) ^ 2 / (2 * y)) y = (1 / y) ^ 2 * (1 - (1 / y) ^ 2) / 2 * y ^ 2 := by
  have hder : HasDerivAt (fun y ↦ (y - 1) ^ 2 / (2 * y)) _ y :=
    (((hasDerivAt_id' _).sub_const 1).fun_pow 2).fun_div ((hasDerivAt_id' _).const_mul 2) (by positivity)
  rw [hder.deriv]
  field_simp
  ring

end CavityContactDensityInRevisedScaled
